import Mathlib

/-!
# Entropy and enthalpy of electron–hole pair formation in a model of the silicon gap

In silicon at thermal equilibrium and fixed pressure, the electron and hole densities obey np = N_c N_v exp(−ΔG/kT), where ΔG, the band gap, is the Gibbs free energy of forming one electron–hole pair. Its temperature dependence is modelled as ΔG = cc − aa·T²/(T + bb). Here cc is the gap extrapolated to T = 0, aa is a coefficient in energy per kelvin, and bb is a constant temperature. The temperature T is written tk, or 1/ub where the reciprocal temperature ub = 1/T is the variable. The entropy of pair formation is ΔS = −∂ΔG/∂T, and the enthalpy is ΔH = ΔG + TΔS = ∂(ΔG/T)/∂(1/T). The band masses are taken as independent of temperature, so that the product N_c N_v of the effective densities of states is proportional to T³.
-/

open Real

namespace EntropyAndEnthalpyOfElectronHole

/-- In the gap model, the entropy of pair formation, −∂ΔG/∂T, is aa·T(T + 2bb)/(T + bb)². -/
theorem pair_entropy_from_gap_model (tk aa bb cc : ℝ) (htk : 0 < tk) (haa : 0 < aa) (hbb : 0 < bb) (hcc : 0 < cc) :
    -deriv (fun tk ↦ cc - aa * tk ^ 2 / (tk + bb)) tk = aa * tk * (tk + 2 * bb) / (tk + bb) ^ 2 := by
  have hder : HasDerivAt (fun tk ↦ cc - aa * tk ^ 2 / (tk + bb)) _ tk :=
    ((((hasDerivAt_id' _).fun_pow 2).const_mul aa).fun_div ((hasDerivAt_id' _).add_const bb) (by positivity)).const_sub cc
  rw [hder.deriv]
  ring

/-- In the gap model, the enthalpy of pair formation, obtained as the derivative of ΔG/T with respect to 1/T, is cc + aa·bb·T²/(T + bb)². -/
theorem pair_enthalpy_from_gap_model (aa bb cc ub : ℝ) (haa : 0 < aa) (hbb : 0 < bb) (hcc : 0 < cc) (hub : 0 < ub) :
    deriv (fun ub ↦ ub * (cc - aa * (1 / ub) ^ 2 / (1 / ub + bb))) ub = cc + aa * bb * (1 / ub) ^ 2 / (1 / ub + bb) ^ 2 := by
  have hder : HasDerivAt (fun ub ↦ ub * (cc - aa * (1 / ub) ^ 2 / (1 / ub + bb))) _ ub :=
    (hasDerivAt_id' _).fun_mul ((((((hasDerivAt_const _ 1).fun_div (hasDerivAt_id' _) (by positivity)).fun_pow 2).const_mul aa).fun_div (((hasDerivAt_const _ 1).fun_div (hasDerivAt_id' _) (by positivity)).add_const bb) (by positivity)).const_sub cc)
  rw [hder.deriv]
  grind

/-- The logarithm of T³, the temperature factor of N_c N_v, has the slope −3T when plotted against 1/T. -/
theorem neg_slope_of_log_temperature_cubed (ub : ℝ) (hub : 0 < ub) :
    -deriv (fun ub ↦ log ((1 / ub) ^ 3)) ub = 3 / ub := by
  have hder : HasDerivAt (fun ub ↦ log ((1 / ub) ^ 3)) _ ub :=
    (((hasDerivAt_const _ 1).fun_div (hasDerivAt_id' _) (by positivity)).fun_pow 3).log (by positivity)
  rw [hder.deriv]
  grind

end EntropyAndEnthalpyOfElectronHole
